import Mathlib

/-!
# Random pair condensation of silanols on chains and Bethe lattices

Neighbouring silanols on a model silica surface condense to a siloxane bridge and water. Initially every site carries OH. Every intact neighbouring pair reacts irreversibly with the same rate constant k, and OH groups do not migrate. The sites form a Bethe lattice, an infinite tree with q neighbours per site; q = 2 is a chain. The theorems treat q as a real number, and tau = kt is the dimensionless time.

The probability that all n sites of a connected cluster still carry OH has the form Pₙ = P₁sⁿ⁻¹. The ratio s = Pₙ₊₁/Pₙ is called sq for general q and sc = exp(−tau) for the chain. Pc = exp(−2(1 − sc)) is the chain's P₁, the fraction of sites still carrying OH. The fraction carrying an isolated OH, without an OH neighbour, is Pc(1 − sc)². These expressions are taken as given.
-/

open Real

namespace RandomPairCondensationOfSilanolsOn

/-- For tau > 0, q > 0 and a nonzero denominator, the ratio sq = exp(−tau)/(q − 1 − (q − 2)exp(−tau)) has the derivative −sq(1 + (q − 2)sq) with respect to tau. -/
theorem cluster_probability_ratio_satisfies_rate_equation (tau q sq : ℝ) (htau : 0 < tau) (hq : 0 < q) (hne : q - 1 - (q - 2) * exp (-tau) ≠ 0)
    (esq : sq = exp (-tau) / (q - 1 - (q - 2) * exp (-tau))) :
    deriv (fun tau ↦ exp (-tau) / (q - 1 - (q - 2) * exp (-tau))) tau = (-sq) * (1 + (q - 2) * sq) := by
  subst esq
  have hder : HasDerivAt (fun tau ↦ exp (-tau) / (q - 1 - (q - 2) * exp (-tau))) _ tau :=
    (hasDerivAt_id' _).fun_neg.exp.fun_div (((hasDerivAt_id' _).fun_neg.exp.const_mul (q - 2)).const_sub (q - 1)) hne
  rw [hder.deriv]
  grind

/-- For tau > 0, the fraction Pc(1 − sc)² of chain sites carrying an isolated OH has the derivative 2(Pc·sc² − Pc·sc³) with respect to tau, that is, 2(P₃ − P₄). -/
theorem rate_of_change_of_isolated_hydroxyl_fraction_in_chain (tau sc Pc : ℝ) (htau : 0 < tau) (esc : sc = exp (-tau))
    (ePc : Pc = exp ((-2) * (1 - sc))) :
    deriv (fun tau ↦ exp ((-2) * (1 - exp (-tau))) * (1 - exp (-tau)) ^ 2) tau = 2 * (Pc * sc ^ 2 - Pc * sc ^ 3) := by
  subst ePc esc
  have hder : HasDerivAt (fun tau ↦ exp ((-2) * (1 - exp (-tau))) * (1 - exp (-tau)) ^ 2) _ tau :=
    (((hasDerivAt_id' _).fun_neg.exp.const_sub 1).const_mul (-2)).exp.fun_mul (((hasDerivAt_id' _).fun_neg.exp.const_sub 1).fun_pow 2)
  rw [hder.deriv]
  ring

end RandomPairCondensationOfSilanolsOn
